import Mathlib

/-!
# Acid gradient and uniform acid subtraction after a photosensitised flood exposure

A resist holds acid of net concentration y at a point after a patterned first exposure and its neutralisation. A spatially uniform flood exposure then decomposes photoacid generator through a sensitiser only, and each decomposed generator gives one acid. The sensitiser concentration is κy, with κ uniform, and stays fixed during the flood. Nothing diffuses and no acid is lost during the flood.

P is the uniform concentration of photoacid generator at the start of the flood. b is kκ times the time integral of the flood intensity over the whole flood, where k is the rate coefficient of the decomposition. The generator left after the flood is P·exp(−by), so the total acid is y + P(1 − exp(−by)). q is the acid concentration subtracted uniformly after the flood.
-/

open Real

namespace AcidGradientAndUniformAcidSubtraction

/-- The derivative of the total acid concentration after the flood with respect to the acid concentration y before it is 1 + P·b·exp(−by). -/
theorem deriv_total_acid_wrt_initial_acid (y P b : ℝ) (hy : 0 < y) (hP : 0 < P) (hb : 0 < b) :
    deriv (fun y ↦ y + P * (1 - exp ((-b) * y))) y = 1 + P * b * exp ((-b) * y) := by
  have hder : HasDerivAt (fun y ↦ y + P * (1 - exp ((-b) * y))) _ y :=
    (hasDerivAt_id' _).fun_add ((((hasDerivAt_id' _).const_mul (-b)).exp.const_sub 1).const_mul P)
  rw [hder.deriv]
  ring

/-- The acid concentration left after the flood and the subtraction of q, minus y times the gradient factor 1 + P·b·exp(−by), equals P(1 − (1 + by)·exp(−by)) − q. -/
theorem remaining_acid_sub_initial_acid_mul_gradient_factor (y P b q : ℝ) (hy : 0 < y) (hP : 0 < P) (hb : 0 < b) (hq : 0 < q) :
    y + P * (1 - exp ((-b) * y)) - q - y * (1 + P * b * exp ((-b) * y)) = P * (1 - (1 + b * y) * exp ((-b) * y)) - q := by
  ring

end AcidGradientAndUniformAcidSubtraction
